import Mathlib

/-!
# Potential energy of an electron in a uniformly charged nucleus and its change with the nuclear radius

The Mössbauer isomer shift arises because the electrostatic potential felt by the electrons changes when the nuclear size changes on excitation. Here the nucleus is modelled as a uniformly charged sphere of charge Ze. In the theorems, Rs is the radius of this sphere and r is the electron's distance from its centre. The electron's potential energy is taken as given, in SI units: V = −Ze²(3 − r²/Rs²)/(8πε₀Rs) inside the nucleus, and the Coulomb form V = −Ze²/(4πε₀r) outside. Here Z is the atomic number, e the elementary charge and ε₀ the vacuum permittivity. The theorems are written for V divided by the constant factor Ze²/ε₀.
-/

open Real

namespace PotentialEnergyOfAnElectronIn

/-- At the nuclear surface r = Rs, with Rs > 0, the expression for the potential energy inside the nucleus equals the Coulomb value −1/(4πRs), both divided by Ze²/ε₀. -/
theorem inner_potential_equals_coulomb_at_nuclear_surface (Rs : ℝ) (hRs : 0 < Rs) :
    (-(3 - Rs ^ 2 / Rs ^ 2)) / (8 * π * Rs) = (-1) / (4 * π * Rs) := by
  field_simp
  ring

/-- For positive r and Rs, the expression for the potential energy inside the nucleus, divided by Ze²/ε₀, has the derivative 3(1 − r²/Rs²)/(8πRs²) with respect to the nuclear radius Rs at fixed r. -/
theorem derivative_of_inner_potential_with_respect_to_nuclear_radius (r Rs : ℝ) (hr : 0 < r) (hRs : 0 < Rs) :
    deriv (fun Rs ↦ (-(3 - r ^ 2 / Rs ^ 2)) / (8 * π * Rs)) Rs = 3 * (1 - r ^ 2 / Rs ^ 2) / (8 * π * Rs ^ 2) := by
  have hder : HasDerivAt (fun Rs ↦ (-(3 - r ^ 2 / Rs ^ 2)) / (8 * π * Rs)) _ Rs :=
    (((hasDerivAt_const _ (r ^ 2)).fun_div ((hasDerivAt_id' _).fun_pow 2) (by positivity)).const_sub 3).fun_neg.fun_div ((hasDerivAt_id' _).const_mul (8 * π)) (by positivity)
  rw [hder.deriv]
  field_simp
  ring

end PotentialEnergyOfAnElectronIn
